import Mathlib

/-!
# Saturation voltage and current of a MOSFET with velocity saturation

In a silicon n-channel MOSFET at fixed gate voltage, electrons drift from the grounded source to the drain, and the current is the same all along the channel. In a channel field of magnitude E their speed is sq·E/(1 + E/sa) up to E = sa, and su above. Here sq is the initial slope of speed against field, su the saturation speed and sa the saturation field, equal to 2·su/sq. The inversion charge per area has magnitude C·(sg − sb·V), where C is the oxide capacitance per area, V the channel potential relative to the source, sg the gate voltage minus the threshold voltage, and sb the constant body factor. The channel length is sd, and vst = sa·sd·sg/(sg + sb·sa·sd) is the saturation drain voltage. Currents are divided by C and the channel width.
-/

open Real

namespace SaturationVoltageAndCurrentOfA

/-- At the field 2·su/sq, the lower piece of the velocity law, with this field as its saturation field, gives the saturation speed su. -/
theorem speed_at_saturation_field_eq_saturation_speed (sq su : ℝ) (hsq : 0 < sq) (hsu : 0 < su) :
    sq * (2 * su / sq) / (1 + 2 * su / sq / (2 * su / sq)) = su := by
  field_simp
  ring

/-- At the drain voltage vst, the current formula integrated along the channel gives the same value as the drain-end charge moving at the speed sq·sa/2. -/
theorem integrated_current_eq_drain_end_current_at_saturation_voltage (sg sb sd sa sq vst : ℝ) (hsg : 0 < sg) (hsb : 0 < sb) (hsd : 0 < sd) (hsa : 0 < sa)
    (hsq : 0 < sq) (evst : vst = sa * sd * sg / (sg + sb * sa * sd)) :
    sq * (sg * vst - sb * vst ^ 2 / 2) / (sd + vst / sa) = sq * sa / 2 * (sg - sb * vst) := by
  subst evst
  field_simp
  ring

/-- At the drain voltage vst, the current carried by the drain-end charge at the speed sq·sa/2 equals that speed times sg²/(sg + sb·sa·sd). -/
theorem saturation_current_closed_form (sg sb sd sa sq vst : ℝ) (hsg : 0 < sg) (hsb : 0 < sb) (hsd : 0 < sd) (hsa : 0 < sa)
    (hsq : 0 < sq) (evst : vst = sa * sd * sg / (sg + sb * sa * sd)) :
    sq * sa / 2 * (sg - sb * vst) = sq * sa / 2 * sg ^ 2 / (sg + sb * sa * sd) := by
  subst evst
  field_simp
  ring

end SaturationVoltageAndCurrentOfA
